import Mathlib

/-!
# Transmission probability of a spherical chamber with two ports

Gas crosses a spherical chamber of inner area S in steady free-molecular flow, and the wall re-emits molecules by the cosine law. Two flat, open ports cut off non-overlapping caps, whose areas divided by S are f1 and f2. Molecules that leave do not return. The transmission probability W₁₂ is the fraction of molecules entering at port 1 that leave at port 2.

Entering molecules land uniformly on the sphere outside cap 1, so the first flight reaches port 2 with probability f2/(1 − f1) and the wall with probability (1 − f1 − f2)/(1 − f1). From the wall, the eventual exit is port 2 with probability f2/(f1 + f2). These probabilities are taken as given. An incorrect formula for W₁₂ uses the ports' flat areas as targets, replacing f1 by f1(1 − f1) and f2 by f2(1 − f2). For equal ports, f1 denotes the common cap fraction.
-/

open Real

namespace TransmissionProbabilityOfASphericalChamber

/-- The probability of flying directly to port 2 and the probability of first hitting the wall and eventually leaving through port 2 add up to W₁₂ = f2/((1 − f1)(f1 + f2)). -/
theorem transmission_as_sum_of_direct_and_wall_routes (f1 f2 : ℝ) (hf1 : 0 < f1) (hf2 : 0 < f2) (hne : 1 - f1 ≠ 0)
    (hne1 : (1 - f1) * (f1 + f2) ≠ 0) :
    f2 / (1 - f1) + (1 - f1 - f2) / (1 - f1) * f2 / (f1 + f2) = f2 / ((1 - f1) * (f1 + f2)) := by
  field_simp
  ring

/-- For two equal ports with cap fraction f1, the incorrect flat-area expression for W₁₂ divided by the correct cap-area expression equals (1 − f1)/(1 − f1 + f1²). -/
theorem flat_area_to_cap_area_transmission_ratio_for_equal_ports (f1 : ℝ) (hf1 : 0 < f1) (hne : f1 / ((1 - f1) * 2 * f1) ≠ 0)
    (hne1 : (1 - f1 * (1 - f1)) * 2 * f1 * (1 - f1) ≠ 0) (hne2 : (1 - f1) * 2 * f1 ≠ 0)
    (hne3 : 1 - f1 + f1 ^ 2 ≠ 0) :
    f1 * (1 - f1) / ((1 - f1 * (1 - f1)) * 2 * f1 * (1 - f1)) / (f1 / ((1 - f1) * 2 * f1)) = (1 - f1) / (1 - f1 + f1 ^ 2) := by
  grind

end TransmissionProbabilityOfASphericalChamber
